import Mathlib

/-!
# Joint binding of Ti and Al precursors on a nitride surface

A Ti precursor and an Al precursor are dosed together onto a nitride surface with identical binding sites, all free at the start. Each molecule binds irreversibly and occupies one site. The partial pressures are constant, and the precursors do not react with each other in the gas. A coverage is the fraction of all sites that one precursor occupies.

The time since the start of the dose is t. A free site binds the Ti precursor at the rate a and the Al precursor at the rate b. Each rate is a coefficient times the partial pressure of that precursor. The ratio a/b is r, and kap is the coefficient for Ti divided by the coefficient for Al. The Ti precursor's share of the total precursor pressure is y.
-/

open Real

namespace JointBindingOfTiAndAl

/-- The Ti coverage a/(a + b) · (1 − e^(−(a + b)t)) grows at the rate a times the fraction of free sites. This fraction is 1 minus the Ti coverage and the Al coverage b/(a + b) · (1 − e^(−(a + b)t)). -/
theorem ti_coverage_satisfies_rate_equation (a b t : ℝ) (ha : 0 < a) (hb : 0 < b) (ht : 0 < t) :
    deriv (fun t ↦ a / (a + b) * (1 - exp ((-(a + b)) * t))) t = a * (1 - a / (a + b) * (1 - exp ((-(a + b)) * t)) - b / (a + b) * (1 - exp ((-(a + b)) * t))) := by
  have hder : HasDerivAt (fun t ↦ a / (a + b) * (1 - exp ((-(a + b)) * t))) _ t :=
    (((hasDerivAt_id' _).const_mul (-(a + b))).exp.const_sub 1).const_mul (a / (a + b))
  rw [hder.deriv]
  field_simp
  ring

/-- The Ti fraction among the bound precursor molecules, kap·y/(kap·y + 1 − y), differs from the Ti fraction y in the precursor gas by (kap − 1)·y·(1 − y)/(kap·y + 1 − y). -/
theorem ti_fraction_bound_minus_ti_fraction_gas (kap y : ℝ) (hkap : 0 < kap) (hy : 0 < y) (hne : kap * y + 1 - y ≠ 0) :
    kap * y / (kap * y + 1 - y) - y = (kap - 1) * y * (1 - y) / (kap * y + 1 - y) := by
  field_simp
  ring

/-- The sensitivity of the bound Ti fraction r/(1 + r) to a relative change in r, which is r times its derivative with respect to r, equals r/(1 + r)². -/
theorem sensitivity_of_ti_fraction_to_rate_ratio (r : ℝ) (hr : 0 < r) :
    r * deriv (fun r ↦ r / (1 + r)) r = r / (1 + r) ^ 2 := by
  have hder : HasDerivAt (fun r ↦ r / (1 + r)) _ r :=
    (hasDerivAt_id' _).fun_div ((hasDerivAt_id' _).const_add 1) (by positivity)
  rw [hder.deriv]
  ring

end JointBindingOfTiAndAl
